import Mathlib

/-!
# Thermal shift of the chemical potential on a band flank

Independent electrons at fixed number and volume have a temperature-independent density of states g(ε), smooth and positive near the Fermi level E_F. For small τ = k_BT, far from band edges, the Sommerfeld expansion (coefficients π²/6 and 7π⁴/360) gives the chemical potential shift μ−E_F = δ₂+δ₄+O(τ⁶), where δ₂∝τ² and δ₄∝τ⁴. Here g0 is g(E_F), and g1, g2, g3 are the first three derivatives of g with respect to ε at E_F.

A model band has a flank of width w and height g_d on a flat background g_s: g = g_s+g_d·s, with s = 1/(1+exp(y)) and y = ε/w. Mirroring the flank replaces s(y) by s(−y). The symbol rr is g_s/g_d, and z is the value of s at E_F. For the unmirrored flank, δ₂ = (π²/6)τ²Λ/w with Λ = z(1−z)/(rr+z).
-/

open Real

namespace ThermalShiftOfTheChemicalPotential

/-- For positive g0, g1, g2 and g3, the coefficient δ₄/τ⁴ = (π²/6)²(g1·g2/g0² − (g1/g0)³/2) − (7π⁴/360)·g3/g0 satisfies the order-τ⁴ electron number balance g0·δ₄/τ⁴ = −(g1·c²/2 + (π²/6)·g2·c + (7π⁴/360)·g3), where c = δ₂/τ² = −(π²/6)·g1/g0. -/
theorem fourth_order_shift_satisfies_number_balance (g0 g1 g2 g3 : ℝ) (hg0 : 0 < g0) (hg1 : 0 < g1) (hg2 : 0 < g2) (hg3 : 0 < g3) :
    g0 * ((π ^ 2 / 6) ^ 2 * (g1 * g2 / g0 ^ 2 - (g1 / g0) ^ 3 / 2) - 7 * π ^ 4 / 360 * g3 / g0) = -(g1 * ((-π ^ 2) / 6 * g1 / g0) ^ 2 / 2 + π ^ 2 / 6 * g2 * ((-π ^ 2) / 6 * g1 / g0) + 7 * π ^ 4 / 360 * g3) := by
  field_simp
  ring

/-- The flank profile s = 1/(1 + exp(y)) obeys ds/dy = −s(1 − s). -/
theorem flank_profile_derivative (y : ℝ) :
    deriv (fun y ↦ 1 / (1 + exp y)) y = (-(1 / (1 + exp y))) * (1 - 1 / (1 + exp y)) := by
  have hder : HasDerivAt (fun y ↦ 1 / (1 + exp y)) _ y :=
    (hasDerivAt_const _ 1).fun_div ((hasDerivAt_id' _).exp.const_add 1) (by positivity)
  rw [hder.deriv]
  field_simp
  ring

/-- For positive z and rr, the factor Λ = z(1 − z)/(rr + z) of the leading shift has the derivative dΛ/dz = −(z² + 2·rr·z − rr)/(rr + z)². -/
theorem leading_shift_factor_derivative (z rr : ℝ) (hz : 0 < z) (hrr : 0 < rr) :
    deriv (fun z ↦ z * (1 - z) / (rr + z)) z = (-(z ^ 2 + 2 * rr * z - rr)) / (rr + z) ^ 2 := by
  have hder : HasDerivAt (fun z ↦ z * (1 - z) / (rr + z)) _ z :=
    ((hasDerivAt_id' _).fun_mul ((hasDerivAt_id' _).const_sub 1)).fun_div ((hasDerivAt_id' _).const_add rr) (by positivity)
  rw [hder.deriv]
  ring

/-- For positive rr, the function rr·y − ln(1 + exp(−y)) is an antiderivative in y of the reduced density of states g/g_d = rr + 1/(1 + exp(y)). -/
theorem density_of_states_antiderivative (rr y : ℝ) (hrr : 0 < rr) :
    deriv (fun y ↦ rr * y - log (1 + exp (-y))) y = rr + 1 / (1 + exp y) := by
  have hder : HasDerivAt (fun y ↦ rr * y - log (1 + exp (-y))) _ y :=
    ((hasDerivAt_id' _).const_mul rr).fun_sub (((hasDerivAt_id' _).fun_neg.exp.const_add 1).log (by positivity))
  rw [hder.deriv]
  simp only [Real.exp_add, Real.exp_sub, Real.exp_neg]
  field_simp
  ring

/-- For positive rr, the function rr·y + ln(1 + exp(y)) is an antiderivative in y of the reduced density of states with the mirrored flank, g/g_d = rr + 1/(1 + exp(−y)). -/
theorem mirrored_density_of_states_antiderivative (rr y : ℝ) (hrr : 0 < rr) :
    deriv (fun y ↦ rr * y + log (1 + exp y)) y = rr + 1 / (1 + exp (-y)) := by
  have hder : HasDerivAt (fun y ↦ rr * y + log (1 + exp y)) _ y :=
    ((hasDerivAt_id' _).const_mul rr).fun_add (((hasDerivAt_id' _).exp.const_add 1).log (by positivity))
  rw [hder.deriv]
  simp only [Real.exp_add, Real.exp_sub, Real.exp_neg]
  field_simp
  ring

end ThermalShiftOfTheChemicalPotential
